import Mathlib

/-!
# Order of spike and flash anneals in dopant activation

An implanted dopant is annealed by a spike and a flash, in either order. During each step its electrically active fraction a is assumed to obey da/dt = k(t)(a∗ − a). The rate k(t) ≥ 0 is independent of a and of the order, the target a∗ is constant within a step, and a does not change between steps. A step therefore maps a to a∗ + (a − a∗)·exp(−∫k dt). The theorems are algebraic identities that take this map as given.

Here x and y are the dimensionless integrated rates ∫k dt of the spike and the flash, p and q are the target fractions of the spike and the flash, and w is the initial active fraction. All five are taken positive. The factors 1 − exp(−x) and 1 − exp(−y) are the fractions of the distance to the target that each step covers.
-/

open Real

namespace OrderOfSpikeAndFlashAnneals

/-- The active fraction after a spike followed by a flash is the sum of the initial fraction w weighted by exp(−x − y), the spike target p weighted by (1 − exp(−x))·exp(−y), and the flash target q weighted by 1 − exp(−y). -/
theorem activation_after_spike_then_flash (x y p q w : ℝ) (hx : 0 < x) (hy : 0 < y) (hp : 0 < p) (hq : 0 < q) (hw : 0 < w) :
    q + (p + (w - p) * exp (-x) - q) * exp (-y) = w * exp ((-x) - y) + p * (1 - exp (-x)) * exp (-y) + q * (1 - exp (-y)) := by
  simp only [Real.exp_add, Real.exp_sub, Real.exp_neg]
  field_simp
  ring

/-- The active fraction after spike-then-flash minus that after flash-then-spike equals the target difference q − p times the order weight (1 − exp(−x))(1 − exp(−y)). This difference does not depend on the initial fraction w. -/
theorem order_difference_eq_target_gap_mul_order_weight (x y p q w : ℝ) (hx : 0 < x) (hy : 0 < y) (hp : 0 < p) (hq : 0 < q) (hw : 0 < w) :
    q + (p + (w - p) * exp (-x) - q) * exp (-y) - (p + (q + (w - q) * exp (-y) - p) * exp (-x)) = (q - p) * (1 - exp (-x)) * (1 - exp (-y)) := by
  ring

/-- The order weight (1 − exp(−x))(1 − exp(−y)) minus the weight exp(−x − y) of the initial fraction in the final activation equals 1 − exp(−x) − exp(−y). -/
theorem order_weight_minus_initial_state_weight (x y : ℝ) (hx : 0 < x) (hy : 0 < y) :
    (1 - exp (-x)) * (1 - exp (-y)) - exp ((-x) - y) = 1 - exp (-x) - exp (-y) := by
  simp only [Real.exp_add, Real.exp_sub, Real.exp_neg]
  field_simp
  ring

/-- The active fraction after flash-then-spike minus that after the spike alone equals (q − w)(1 − exp(−y)), the change the flash produces by itself, attenuated by the spike's factor exp(−x). -/
theorem gain_from_flash_before_spike (x y p q w : ℝ) (hx : 0 < x) (hy : 0 < y) (hp : 0 < p) (hq : 0 < q) (hw : 0 < w) :
    p + (q + (w - q) * exp (-y) - p) * exp (-x) - (w * exp (-x) + p * (1 - exp (-x))) = (q - w) * (1 - exp (-y)) * exp (-x) := by
  ring

end OrderOfSpikeAndFlashAnneals
